import Mathlib

/-!
# Resistance of a damascene line after erosion and parabolic dishing

A metal line of uniform, constant resistivity fills a trench with vertical walls and a flat floor. Polishing lowers its edges together with the dielectric beside it and leaves a parabolic top surface, with metal remaining across the whole width. H is the original metal height, er the erosion (the lowering of the dielectric surface), and d the dish depth at the centre of the line, measured from the metal edges. The ratio of final to original resistance is H/(H − er − 2d/3), or H/(H − s) with the mean height loss s = er + 2d/3. H2 is the original height of a second line with the same s, and p is a prescribed relative increase in resistance. For a line of two equally long segments in series, t + dl and t − dl are their mean remaining thicknesses.
-/

open Real

namespace ResistanceOfADamasceneLineAfter

/-- The derivative of the resistance ratio with respect to the erosion, at fixed dish depth, is the original height divided by the square of the mean remaining thickness. -/
theorem deriv_resistance_ratio_wrt_erosion (H er d : ℝ) (hH : 0 < H) (her : 0 < er) (hd : 0 < d) (hne : H - er - 2 * d / 3 ≠ 0)
    (hne1 : (H - er - 2 * d / 3) ^ 2 ≠ 0) :
    deriv (fun er ↦ H / (H - er - 2 * d / 3)) er = H / (H - er - 2 * d / 3) ^ 2 := by
  have hder : HasDerivAt (fun er ↦ H / (H - er - 2 * d / 3)) _ er :=
    (hasDerivAt_const _ H).fun_div (((hasDerivAt_id' _).const_sub H).sub_const (2 * d / 3)) hne
  rw [hder.deriv]
  ring

/-- The derivative of the resistance ratio with respect to the dish depth, at fixed erosion, is two thirds of the original height divided by the square of the mean remaining thickness. -/
theorem deriv_resistance_ratio_wrt_dish_depth (H er d : ℝ) (hH : 0 < H) (her : 0 < er) (hd : 0 < d) (hne : H - er - 2 * d / 3 ≠ 0)
    (hne1 : 3 * (H - er - 2 * d / 3) ^ 2 ≠ 0) :
    deriv (fun d ↦ H / (H - er - 2 * d / 3)) d = 2 * H / (3 * (H - er - 2 * d / 3) ^ 2) := by
  have hder : HasDerivAt (fun d ↦ H / (H - er - 2 * d / 3)) _ d :=
    (hasDerivAt_const _ H).fun_div ((((hasDerivAt_id' _).const_mul 2).div_const 3).const_sub (H - er)) hne
  rw [hder.deriv]
  field_simp
  ring

/-- For equal mean height loss s, the relative resistance increase of the line of height H divided by that of the line of height H2 is (H2 − s)/(H − s). This quotient minus the height ratio H2/H equals s(H2 − H)/(H(H − s)). -/
theorem relative_increase_quotient_sub_height_ratio (H s H2 : ℝ) (hH : 0 < H) (hs : 0 < s) (hH2 : 0 < H2) (hne : H - s ≠ 0)
    (hne1 : H * (H - s) ≠ 0) :
    (H2 - s) / (H - s) - H2 / H = s * (H2 - H) / (H * (H - s)) := by
  field_simp
  ring

/-- The relative resistance increase s/(H − s) minus its first-order estimate s/H equals s²/(H(H − s)). -/
theorem relative_increase_sub_first_order_estimate (H s : ℝ) (hH : 0 < H) (hs : 0 < s) (hne : H - s ≠ 0) (hne1 : H * (H - s) ≠ 0) :
    s / (H - s) - s / H = s ^ 2 / (H * (H - s)) := by
  field_simp
  ring

/-- When the mean height loss is pH/(1 + p), the relative increase in resistance equals p. -/
theorem relative_increase_at_limiting_height_loss (H p : ℝ) (hH : 0 < H) (hp : 0 < p) (hne : H - p * H / (1 + p) ≠ 0) :
    H / (H - p * H / (1 + p)) - 1 = p := by
  field_simp
  ring

/-- For two equally long segments in series with mean remaining thicknesses t + dl and t − dl, the resistance ratio of the whole line is Ht/(t² − dl²). -/
theorem resistance_ratio_of_two_equal_length_segments (H t dl : ℝ) (hH : 0 < H) (ht : 0 < t) (hdl : 0 < dl) (hne : t - dl ≠ 0)
    (hne1 : t ^ 2 - dl ^ 2 ≠ 0) :
    (H / (t + dl) + H / (t - dl)) / 2 = H * t / (t ^ 2 - dl ^ 2) := by
  field_simp
  ring

end ResistanceOfADamasceneLineAfter
